import Mathlib

/-!
# Axial distance for orthogonal blocking of a central composite design

A central composite design for a plasma etch has ks factors and two blocks. Block 1 contains Fs factorial corners (coded ±1) and n1 centre runs; block 2 contains 2·ks axial points at coded distance al and n2 centre runs. Put N₁=Fs+n1, N₂=2·ks+n2, N=N₁+N₂ and h=N₁N₂/N. The response is a quadratic plus a constant step between blocks; errors are uncorrelated, with mean zero and variance σ². The centred block indicator is −N₂/N in block 1 and N₁/N in block 2. A squared factor's block means differ by Δ=2·al²/N₂−Fs/N₁; orthogonal blocking means Δ=0, or al²=Fs·N₂/(2N₁). Unbiased step estimators that linearly combine the corner, axial and two centre means have one free parameter t, the weight of the axial mean. Further, rho=al²/ks, pa=Fs/N₁, pb=2·ks/N₂, ca=Fs·n1/N₁, cb=2·ks·n2/N₂ and Q=ca+rho²·cb. The variables are real and, except t, positive.
-/

open Real

namespace AxialDistanceForOrthogonalBlockingOf

/-- The inner product of a squared-factor column with the centred block indicator, −Fs·N₂/N + 2·al²·N₁/N, equals h·Δ. -/
theorem square_column_inner_product_with_block_indicator (ks Fs n1 n2 al : ℝ) (hks : 0 < ks) (hFs : 0 < Fs) (hn1 : 0 < n1) (hn2 : 0 < n2)
    (hal : 0 < al) :
    (-Fs) * (2 * ks + n2) / (Fs + n1 + 2 * ks + n2) + 2 * al ^ 2 * (Fs + n1) / (Fs + n1 + 2 * ks + n2) = (Fs + n1) * (2 * ks + n2) / (Fs + n1 + 2 * ks + n2) * (2 * al ^ 2 / (2 * ks + n2) - Fs / (Fs + n1)) := by
  field_simp
  ring

/-- For any positive n1 and n2 and any weight t, the expression t²/n1 + (1−t)²/n2, the variance in units of σ² of a weighted average of two uncorrelated means, equals 1/(n1+n2) plus (n1+n2)/(n1·n2) times the square of t − n1/(n1+n2). -/
theorem weighted_two_mean_variance_completed_square (n1 n2 t : ℝ) (hn1 : 0 < n1) (hn2 : 0 < n2) :
    t ^ 2 / n1 + (1 - t) ^ 2 / n2 = 1 / (n1 + n2) + (n1 + n2) / (n1 * n2) * (t - n1 / (n1 + n2)) ^ 2 := by
  field_simp
  ring

/-- The variance of the step estimator in units of σ², written as the sum of the contributions of the four means, equals 1/N₁ + 1/N₂ + (rho·t − pa)²/ca + (t − pb)²/cb, with pa, pb, ca and cb written out in the run counts. -/
theorem step_variance_as_floor_plus_two_squares (ks Fs n1 n2 rho t : ℝ) (hks : 0 < ks) (hFs : 0 < Fs) (hn1 : 0 < n1) (hn2 : 0 < n2)
    (hrho : 0 < rho) :
    rho ^ 2 * t ^ 2 / Fs + (1 - rho * t) ^ 2 / n1 + t ^ 2 / (2 * ks) + (1 - t) ^ 2 / n2 = 1 / (Fs + n1) + 1 / (2 * ks + n2) + (rho * t - Fs / (Fs + n1)) ^ 2 / (Fs * n1 / (Fs + n1)) + (t - 2 * ks / (2 * ks + n2)) ^ 2 / (2 * ks * n2 / (2 * ks + n2)) := by
  field_simp
  ring

/-- The part of the step variance that depends on the weight, (rho·t − pa)²/ca + (t − pb)²/cb, equals (rho·pb − pa)²/Q plus Q/(ca·cb) times (t − t*)², where t* = (rho·pa·cb + pb·ca)/Q. -/
theorem step_variance_excess_completed_square_in_weight (rho ca cb pa pb t : ℝ) (hrho : 0 < rho) (hca : 0 < ca) (hcb : 0 < cb) (hpa : 0 < pa)
    (hpb : 0 < pb) :
    (rho * t - pa) ^ 2 / ca + (t - pb) ^ 2 / cb = (rho * pb - pa) ^ 2 / (ca + rho ^ 2 * cb) + (ca + rho ^ 2 * cb) / (ca * cb) * (t - (rho * pa * cb + pb * ca) / (ca + rho ^ 2 * cb)) ^ 2 := by
  field_simp
  ring

/-- At the best weight t* = (rho·pa·cb + pb·ca)/Q, the deviation rho·t* − pa equals ca·(rho·pb − pa)/Q. -/
theorem first_block_deviation_at_best_weight (rho ca cb pa pb : ℝ) (hrho : 0 < rho) (hca : 0 < ca) (hcb : 0 < cb) (hpa : 0 < pa)
    (hpb : 0 < pb) :
    rho * (rho * pa * cb + pb * ca) / (ca + rho ^ 2 * cb) - pa = ca * (rho * pb - pa) / (ca + rho ^ 2 * cb) := by
  field_simp
  ring

/-- At the best weight t* = (rho·pa·cb + pb·ca)/Q, the deviation t* − pb equals −rho·cb·(rho·pb − pa)/Q. -/
theorem second_block_deviation_at_best_weight (rho ca cb pa pb : ℝ) (hrho : 0 < rho) (hca : 0 < ca) (hcb : 0 < cb) (hpa : 0 < pa)
    (hpb : 0 < pb) :
    (rho * pa * cb + pb * ca) / (ca + rho ^ 2 * cb) - pb = (-rho) * cb * (rho * pb - pa) / (ca + rho ^ 2 * cb) := by
  field_simp
  ring

/-- The quantity D = ks·Fs + 2·al⁴ − ks·(Fs + 2·al²)²/N, the eigenvalue for the total curvature in the normal equations once the constant is eliminated, equals ks times the sum of the within-block part Q and the between-block part h·Δ². -/
theorem total_curvature_eigenvalue_within_and_between_blocks (ks Fs n1 n2 al : ℝ) (hks : 0 < ks) (hFs : 0 < Fs) (hn1 : 0 < n1) (hn2 : 0 < n2)
    (hal : 0 < al) :
    ks * Fs + 2 * al ^ 4 - ks * (Fs + 2 * al ^ 2) ^ 2 / (Fs + n1 + 2 * ks + n2) = ks * (Fs * n1 / (Fs + n1) + (al ^ 2 / ks) ^ 2 * 2 * ks * n2 / (2 * ks + n2) + (Fs + n1) * (2 * ks + n2) / (Fs + n1 + 2 * ks + n2) * (2 * al ^ 2 / (2 * ks + n2) - Fs / (Fs + n1)) ^ 2) := by
  field_simp
  ring

/-- With no centre runs and the orthogonal-blocking distance al = √(Fs·2·ks/(2·Fs)), the sum ks·Fs + 2·al⁴ equals ks·(Fs + 2·al²)²/(Fs + 2·ks), so the quantity D is zero. -/
theorem total_curvature_eigenvalue_vanishes_without_centre_runs (ks Fs : ℝ) (hks : 0 < ks) (hFs : 0 < Fs) :
    ks * Fs + 2 * (√(Fs * 2 * ks / (2 * Fs))) ^ 4 = ks * (Fs + 2 * (√(Fs * 2 * ks / (2 * Fs))) ^ 2) ^ 2 / (Fs + 2 * ks) := by
  grind

/-- For three factors and eight corners, with n1 = 16 + 4·n2 centre runs in block 1, the orthogonal-blocking formula gives al² = 1, the value of the face-centred design. -/
theorem centre_runs_for_face_centred_orthogonal_blocking (n2 : ℝ) (hn2 : 0 < n2) :
    8 * (6 + n2) / (2 * (8 + (16 + 4 * n2))) = 1 := by
  field_simp
  ring

end AxialDistanceForOrthogonalBlockingOf
